import Mathlib

/-!
# Barrier tail and alloy-limited mobility of an AlGaN/GaN electron gas

At an AlGaN/GaN interface with polarisation charge e·sg per area, ns electrons per area occupy one subband (Hartree approximation, uniform effective mass ms and permittivity ε, no depletion charge). Here gs = e²/ε, hb is ħ, En the in-plane kinetic energy, ps the probability of being in the barrier, Ds the conduction-band offset, Ws the offset minus the subband energy, and k the envelope's flat-barrier decay constant.

For unscreened alloy scattering, the mobility μ is inversely proportional to Q, the barrier integral of the envelope's fourth power; μ₀ ∝ ns⁻² neglects the tail's electrostatic effect and the barrier field. At fixed Ws and k, Ehrenfest's theorem gives an interface density reduced by the factor 1/(1 + δ), with δ = gs·sg/(2·k·Ds). The barrier field multiplies Q by 1 − 3λ/8 to first order, with λ = gs·(sg − ns)/(k·Ws). The parameter t scales both corrections.
-/

open Real

namespace BarrierTailAndAlloyLimitedMobility

/-- In units of gs, the tail's contribution −(sg − ns)·ps − ns·ps²/2 and the channel's contribution ns·(1 − ps)²/2 to the mean gradient of the electrostatic potential energy add up to ns/2 − sg·ps. -/
theorem tail_and_channel_contributions_to_mean_potential_gradient (ns sg ps : ℝ) (hns : 0 < ns) (hsg : 0 < sg) (hps : 0 < ps) :
    (-(sg - ns)) * ps - ns * ps ^ 2 / 2 + ns * (1 - ps) ^ 2 / 2 = ns / 2 - sg * ps := by
  ring

/-- The golden-rule factor 2π/hb times the two-dimensional density of states per spin, the En-derivative of the number of states per area π·(2·ms·En/hb²)/(2π)², equals ms/hb³, independent of energy. -/
theorem golden_rule_factor_times_2d_density_of_states (En ms hb : ℝ) (hEn : 0 < En) (hms : 0 < ms) (hhb : 0 < hb) :
    2 * π / hb * deriv (fun En ↦ π * (2 * ms * En / hb ^ 2) / (2 * π) ^ 2) En = ms / hb ^ 3 := by
  have hder : HasDerivAt (fun En ↦ π * (2 * ms * En / hb ^ 2) / (2 * π) ^ 2) _ En :=
    ((((hasDerivAt_id' _).const_mul (2 * ms)).div_const (hb ^ 2)).const_mul π).div_const ((2 * π) ^ 2)
  rw [hder.deriv]
  field_simp

/-- The mobility ratio μ/μ₀, written as (1 + tδ)²/(1 − 3tλ/8), has derivative 2δ + 3λ/8 with respect to t at t = 0. -/
theorem first_order_correction_to_mobility_ratio (k ns sg gs Ds Ws : ℝ) (hk : 0 < k) (hns : 0 < ns) (hsg : 0 < sg) (hgs : 0 < gs)
    (hDs : 0 < Ds) (hWs : 0 < Ws)
    (hne : ns ^ 2 * (1 - 3 * 0 * gs * (sg - ns) / (8 * k * Ws)) ≠ 0) :
    deriv (fun t ↦ (1 + t * gs * sg / (2 * k * Ds)) ^ 2 / (ns ^ 2 * (1 - 3 * t * gs * (sg - ns) / (8 * k * Ws))) * ns ^ 2) 0 = 2 * gs * sg / (2 * k * Ds) + 3 * gs * (sg - ns) / (8 * k * Ws) := by
  have hder : HasDerivAt (fun t ↦ (1 + t * gs * sg / (2 * k * Ds)) ^ 2 / (ns ^ 2 * (1 - 3 * t * gs * (sg - ns) / (8 * k * Ws))) * ns ^ 2) _ 0 :=
    (((((((hasDerivAt_id' _).mul_const gs).mul_const sg).div_const (2 * k * Ds)).const_add 1).fun_pow 2).fun_div (((((((hasDerivAt_id' _).const_mul 3).mul_const gs).mul_const (sg - ns)).div_const (8 * k * Ws)).const_sub 1).const_mul (ns ^ 2)) (by positivity)).mul_const (ns ^ 2)
  rw [hder.deriv]
  grind

end BarrierTailAndAlloyLimitedMobility
